import Mathlib

/-!
# Lattice constant and indium content of InAlN containing gallium

A relaxed wurtzite alloy of InN, GaN and AlN has indium on a fraction x of its metal sites, gallium on a fraction y and aluminium on the remaining 1 − x − y. Its stress-free in-plane lattice constant aL is taken to follow Vegard's law, as the composition-weighted mean of the in-plane lattice constants sI of InN, sG of GaN and sA of AlN, all at one temperature. The number s0 = (sG − sA)/(sI − sA) is the indium fraction at which the gallium-free alloy InAlN has the lattice constant of GaN. If the alloy is wrongly assumed to be free of gallium, the indium fraction read from its lattice constant is x + s0·y.
-/

open Real

namespace LatticeConstantAndIndiumContentOf

/-- The lattice constant of the alloy is that of AlN plus the difference between InN and AlN times x + s0·y. It thus depends on the composition only through this combination of the indium and gallium fractions. -/
theorem lattice_constant_eq_of_indium_add_weighted_gallium (x y sA sG sI aL s0 : ℝ) (hx : 0 < x) (hy : 0 < y) (hsA : 0 < sA) (hsG : 0 < sG)
    (hsI : 0 < sI) (hne : sI - sA ≠ 0) (eaL : aL = x * sI + y * sG + (1 - x - y) * sA)
    (es0 : s0 = (sG - sA) / (sI - sA)) :
    aL = sA + (sI - sA) * (x + s0 * y) := by
  subst es0 eaL
  field_simp
  ring

/-- The rate at which the lattice constant changes when gallium replaces aluminium, divided by the rate when indium replaces aluminium, is s0. -/
theorem gallium_to_indium_lattice_expansion_ratio (x y sA sG sI s0 : ℝ) (hx : 0 < x) (hy : 0 < y) (hsA : 0 < sA) (hsG : 0 < sG)
    (hsI : 0 < sI) (hne : sI - sA ≠ 0)
    (hne1 : deriv (fun x ↦ x * sI + y * sG + (1 - x - y) * sA) x ≠ 0)
    (es0 : s0 = (sG - sA) / (sI - sA)) :
    deriv (fun y ↦ x * sI + y * sG + (1 - x - y) * sA) y / deriv (fun x ↦ x * sI + y * sG + (1 - x - y) * sA) x = s0 := by
  subst es0
  have hder1 : HasDerivAt (fun y ↦ x * sI + y * sG + (1 - x - y) * sA) _ y :=
    (((hasDerivAt_id' _).mul_const sG).const_add (x * sI)).fun_add (((hasDerivAt_id' _).const_sub (1 - x)).mul_const sA)
  have hder2 : HasDerivAt (fun x ↦ x * sI + y * sG + (1 - x - y) * sA) _ x :=
    (((hasDerivAt_id' _).mul_const sI).add_const (y * sG)).fun_add ((((hasDerivAt_id' _).const_sub 1).sub_const y).mul_const sA)
  rw [hder1.deriv, hder2.deriv]
  ring

end LatticeConstantAndIndiumContentOf
